import Mathlib

/-!
# Photoyield of negative-affinity diamond with a uniform bulk field

Light creates one electron per absorbed photon in a semi-infinite p-type diamond crystal with negative electron affinity. The thermalised, non-degenerate electrons drift and diffuse in a uniform electric field, and recombine in the bulk at a rate proportional to their excess density. This density is zero at the surface, where a fraction B of the arriving electrons is emitted. B, the diffusion constant and the lifetime do not depend on the field.

The absorption coefficient is a, the field-free diffusion length is L, and u = aL. The dimensionless field is s = qEL/(2kT), with elementary charge q, Boltzmann constant k, temperature T and field component E into the crystal; s > 0 drives electrons to the surface. The factor g = s + √(1 + s²) is the collection length in the field divided by L. The yield is the number of emitted electrons per absorbed photon, and ratio is the yield with the field divided by the yield without it.
-/

open Real

namespace PhotoyieldOfNegativeAffinityDiamondWith

/-- For a field that drives electrons to the surface, the relative change of the yield, ratio − 1, equals (g − 1)/(1 + g·u). -/
theorem relative_yield_change_in_uniform_field (s u g ratio : ℝ) (hs : 0 < s) (hu : 0 < u) (eg : g = s + √(1 + s ^ 2))
    (eratio : ratio = g * (1 + u) / (1 + g * u)) :
    ratio - 1 = (g - 1) / (1 + g * u) := by
  subst eratio eg
  field_simp
  ring

/-- The absolute change of the yield to first order in s, divided by B·s, is u/(1 + u)². Its derivative with respect to u is (1 − u)/(1 + u)³. -/
theorem deriv_first_order_absolute_yield_change (u : ℝ) (hu : 0 < u) :
    deriv (fun u ↦ u / (1 + u) ^ 2) u = (1 - u) / (1 + u) ^ 3 := by
  have hder : HasDerivAt (fun u ↦ u / (1 + u) ^ 2) _ u :=
    (hasDerivAt_id' _).fun_div (((hasDerivAt_id' _).const_add 1).fun_pow 2) (by positivity)
  rw [hder.deriv]
  field_simp
  ring

end PhotoyieldOfNegativeAffinityDiamondWith
